import Mathlib

/-!
# Shallow donor with an anisotropic electron mass in a uniaxial semiconductor

A shallow donor in a uniaxial semiconductor such as wurtzite CdSe binds an electron whose effective mass is ma perpendicular to the c axis and mb along it. hb is the reduced Planck constant and kc = e²/(4πε₀ε) the screened Coulomb strength, with scalar dielectric constant ε. The effective Bohr radius asy and effective Rydberg rsy are formed with ma.

The anisotropy is s = 1 − ma/mb. A hydrogen state ψ with principal quantum number n has the fraction w of its kinetic energy in motion along c. The stretched trial function q^(3/2) ψ(q𝐫), with scale factor q and 𝐫 in units of asy, has the energy ((1 − w·s)q² − 2q)/n² in units of rsy; this expression is a premise.
-/

open Real

namespace ShallowDonorWithAnAnisotropicElectron

/-- The kinetic prefactor ħ²/(2m a*²), with the transverse mass as m and the effective Bohr radius as a*, equals the effective Rydberg. -/
theorem transverse_kinetic_prefactor_eq_rydberg (hb ma kc asy rsy : ℝ) (hhb : 0 < hb) (hma : 0 < ma) (hkc : 0 < kc)
    (easy : asy = hb ^ 2 / (ma * kc)) (ersy : rsy = ma * kc ^ 2 / (2 * hb ^ 2)) :
    hb ^ 2 / (2 * ma * asy ^ 2) = rsy := by
  subst ersy easy
  field_simp

/-- The kinetic prefactor for motion along the c axis, with lengths in effective Bohr radii, equals the effective Rydberg times the ratio of transverse to longitudinal mass. -/
theorem longitudinal_kinetic_prefactor_eq_rydberg_mul_mass_ratio (hb ma mb kc asy rsy : ℝ) (hhb : 0 < hb) (hma : 0 < ma) (hmb : 0 < mb) (hkc : 0 < kc)
    (easy : asy = hb ^ 2 / (ma * kc)) (ersy : rsy = ma * kc ^ 2 / (2 * hb ^ 2)) :
    hb ^ 2 / (2 * mb * asy ^ 2) = rsy * ma / mb := by
  subst ersy easy
  field_simp

/-- The screened Coulomb strength divided by the effective Bohr radius equals twice the effective Rydberg. -/
theorem coulomb_strength_div_bohr_radius_eq_two_rydberg (hb ma kc asy rsy : ℝ) (hhb : 0 < hb) (hma : 0 < ma) (hkc : 0 < kc)
    (easy : asy = hb ^ 2 / (ma * kc)) (ersy : rsy = ma * kc ^ 2 / (2 * hb ^ 2)) :
    kc / asy = 2 * rsy := by
  subst ersy easy
  field_simp

/-- For positive anisotropy s, the derivative of the trial energy with respect to the scale factor q vanishes at q = 1/(1 − w·s). -/
theorem trial_energy_stationary_at_inverse_one_sub_weighted_anisotropy (s w n : ℝ) (hs : 0 < s) (hw : 0 < w) (hn : 0 < n) (hne : 1 - w * s ≠ 0) :
    deriv (fun q ↦ ((1 - w * s) * q ^ 2 - 2 * q) / n ^ 2) (1 / (1 - w * s)) = 0 := by
  have hder : HasDerivAt (fun q ↦ ((1 - w * s) * q ^ 2 - 2 * q) / n ^ 2) _ (1 / (1 - w * s)) :=
    ((((hasDerivAt_id' _).fun_pow 2).const_mul (1 - w * s)).fun_sub ((hasDerivAt_id' _).const_mul 2)).div_const (n ^ 2)
  rw [hder.deriv]
  grind

/-- At the scale factor q = 1/(1 − w·s), the trial energy is −1/(n²(1 − w·s)) in units of the effective Rydberg. -/
theorem trial_energy_at_stationary_scale (s w n : ℝ) (hs : 0 < s) (hw : 0 < w) (hn : 0 < n) (hne : 1 - w * s ≠ 0)
    (hne1 : n ^ 2 * (1 - w * s) ≠ 0) :
    ((1 - w * s) * (1 / (1 - w * s)) ^ 2 - 2 * (1 / (1 - w * s))) / n ^ 2 = (-1) / (n ^ 2 * (1 - w * s)) := by
  field_simp
  ring

/-- The derivative of the energy −1/(n²(1 − w·s)) with respect to the anisotropy s, taken at s = 0, is −w/n². -/
theorem deriv_adjusted_energy_at_zero_anisotropy (w n : ℝ) (hw : 0 < w) (hn : 0 < n) (hne : n ^ 2 * (1 - w * 0) ≠ 0) :
    deriv (fun s ↦ (-1) / (n ^ 2 * (1 - w * s))) 0 = (-w) / n ^ 2 := by
  have hder : HasDerivAt (fun s ↦ (-1) / (n ^ 2 * (1 - w * s))) _ 0 :=
    (hasDerivAt_const _ (-1)).fun_div ((((hasDerivAt_id' _).const_mul w).const_sub 1).const_mul (n ^ 2)) (by positivity)
  rw [hder.deriv]
  field_simp
  ring

end ShallowDonorWithAnAnisotropicElectron
